import Mathlib

/-!
# Radiative rate and group speed of a grating from its dark-band coefficients and a known coupling

In a mirror-symmetric second-order grating, two counterpropagating guided waves with amplitudes a₊, a₋ (energy |a₊|²+|a₋|²) have group speed vs, conservative coupling gs and radiative rate ys, defined by the radiated power 2·ys·|a₊+a₋|². These parameters are assumed positive and constant. At small Bloch wavenumber k, the dark band, which does not radiate at k=0, has angular frequency ω_d − Bsym·k² and energy decay rate 2γ₀ + Csym·k², where γ₀ is the background amplitude damping rate. The formulas Bsym = gs·vs²/(2(gs²+ys²)) and Csym = ys·vs²/(gs²+ys²) are taken as premises; ms is a positive scale factor. The inversion formulas need gs as a separate input, given by half the bright–dark frequency splitting at k=0. In the sensitivity theorems, Bq and Cq stand for Bsym and Csym treated as independent positive variables, with rq = Cq/(2·Bq) and fq = rq²/(1+rq²).
-/

open Real

namespace RadiativeRateAndGroupSpeedOf

/-- Multiplying the coupling, the radiative rate and the squared group speed by the same positive factor ms leaves the dark band's frequency coefficient Bsym unchanged. -/
theorem frequency_coefficient_invariant_under_common_scaling (gs ys vs ms Bsym : ℝ) (hgs : 0 < gs) (hys : 0 < ys) (hvs : 0 < vs) (hms : 0 < ms)
    (eBsym : Bsym = gs * vs ^ 2 / (2 * (gs ^ 2 + ys ^ 2))) :
    ms * gs * (ms * vs ^ 2) / (2 * ((ms * gs) ^ 2 + (ms * ys) ^ 2)) = Bsym := by
  subst eBsym
  field_simp

/-- Multiplying the coupling, the radiative rate and the squared group speed by the same positive factor ms leaves the dark band's decay coefficient Csym unchanged. -/
theorem decay_coefficient_invariant_under_common_scaling (gs ys vs ms Csym : ℝ) (hgs : 0 < gs) (hys : 0 < ys) (hvs : 0 < vs) (hms : 0 < ms)
    (eCsym : Csym = ys * vs ^ 2 / (gs ^ 2 + ys ^ 2)) :
    ms * ys * (ms * vs ^ 2) / ((ms * gs) ^ 2 + (ms * ys) ^ 2) = Csym := by
  subst eCsym
  field_simp

/-- The radiative rate ys equals the coupling gs times the ratio Csym/(2·Bsym). -/
theorem radiative_rate_from_coupling_and_band_coefficients (gs ys vs Bsym Csym : ℝ) (hgs : 0 < gs) (hys : 0 < ys) (hvs : 0 < vs)
    (eBsym : Bsym = gs * vs ^ 2 / (2 * (gs ^ 2 + ys ^ 2)))
    (eCsym : Csym = ys * vs ^ 2 / (gs ^ 2 + ys ^ 2)) :
    gs * Csym / (2 * Bsym) = ys := by
  subst eCsym eBsym
  field_simp

/-- In terms of the coupling and the two dark-band coefficients, the squared group speed is 2·Bsym·gs·(1 + (Csym/(2·Bsym))²). -/
theorem squared_group_speed_from_coupling_and_band_coefficients (gs ys vs Bsym Csym : ℝ) (hgs : 0 < gs) (hys : 0 < ys) (hvs : 0 < vs)
    (eBsym : Bsym = gs * vs ^ 2 / (2 * (gs ^ 2 + ys ^ 2)))
    (eCsym : Csym = ys * vs ^ 2 / (gs ^ 2 + ys ^ 2)) :
    2 * Bsym * gs * (1 + (Csym / (2 * Bsym)) ^ 2) = vs ^ 2 := by
  subst eCsym eBsym
  field_simp

/-- At fixed gs and Cq, the logarithmic sensitivity ∂ln(ys)/∂ln(Bq) of the inferred radiative rate ys = gs·Cq/(2·Bq) is −1. -/
theorem radiative_rate_log_sensitivity_to_frequency_coefficient_eq_neg_one (gs Bq Cq : ℝ) (hgs : 0 < gs) (hBq : 0 < Bq) (hCq : 0 < Cq) :
    Bq * deriv (fun Bq ↦ log (gs * (Cq / (2 * Bq)))) Bq = -1 := by
  have hder : HasDerivAt (fun Bq ↦ log (gs * (Cq / (2 * Bq)))) _ Bq :=
    (((hasDerivAt_const _ Cq).fun_div ((hasDerivAt_id' _).const_mul 2) (by positivity)).const_mul gs).log (by positivity)
  rw [hder.deriv]
  field_simp
  ring

/-- At fixed gs and Bq, the logarithmic sensitivity ∂ln(ys)/∂ln(Cq) of the inferred radiative rate ys = gs·Cq/(2·Bq) is 1. -/
theorem radiative_rate_log_sensitivity_to_decay_coefficient_eq_one (gs Bq Cq : ℝ) (hgs : 0 < gs) (hBq : 0 < Bq) (hCq : 0 < Cq) :
    Cq * deriv (fun Cq ↦ log (gs * (Cq / (2 * Bq)))) Cq = 1 := by
  have hder : HasDerivAt (fun Cq ↦ log (gs * (Cq / (2 * Bq)))) _ Cq :=
    (((hasDerivAt_id' _).div_const (2 * Bq)).const_mul gs).log (by positivity)
  rw [hder.deriv]
  field_simp

/-- At fixed gs and Bq, the logarithmic sensitivity ∂ln(vs)/∂ln(Cq) of the inferred group speed vs = √(2·Bq·gs·(1 + (Cq/(2·Bq))²)) is fq = rq²/(1 + rq²). -/
theorem group_speed_log_sensitivity_to_decay_coefficient (gs Bq Cq rq fq : ℝ) (hgs : 0 < gs) (hBq : 0 < Bq) (hCq : 0 < Cq)
    (erq : rq = Cq / (2 * Bq)) (efq : fq = rq ^ 2 / (1 + rq ^ 2)) :
    Cq * deriv (fun Cq ↦ log (√(2 * Bq * gs * (1 + (Cq / (2 * Bq)) ^ 2)))) Cq = fq := by
  subst efq erq
  have hder : HasDerivAt (fun Cq ↦ log (√(2 * Bq * gs * (1 + (Cq / (2 * Bq)) ^ 2)))) _ Cq :=
    ((((((hasDerivAt_id' _).div_const (2 * Bq)).fun_pow 2).const_add 1).const_mul (2 * Bq * gs)).sqrt (by positivity)).log (by positivity)
  rw [hder.deriv]
  field_simp
  rw [Real.sq_sqrt (by positivity)]
  ring

end RadiativeRateAndGroupSpeedOf
